import Mathlib

/-!
# Sideways fluctuations of a crystal surface step built from two kinds of links

A step on a crystal surface is modelled as a chain of independent links of equal length a. Each link points along one of two adjacent close-packed directions, which enclose the angle ph. The mean link points along the mean step direction, which lies between the two and makes the angle th with the first. The unit vector along the mean step direction has the components x1 and x2 along the first and second close-packed directions, and xs is their sum. A link takes the first direction with probability w1 = x1/xs and the second with probability w2 = x2/xs. Sideways means perpendicular to the mean step direction, positive on the side of the second close-packed direction. In units of a, a link of the first kind moves the end of the chain sideways by m1 = −sin th, and one of the second kind by m2 = sin(ph − th).
-/

open Real

namespace SidewaysFluctuationsOfACrystalSurface

/-- The sideways displacements of the two kinds of links, weighted with x1 and x2, add up to zero. -/
theorem weighted_sideways_displacements_cancel (th ph x1 x2 : ℝ) (hth : 0 < th) (hph : 0 < ph) (hne : sin ph ≠ 0)
    (ex1 : x1 = sin (ph - th) / sin ph) (ex2 : x2 = sin th / sin ph) :
    (-x1) * sin th + x2 * sin (ph - th) = 0 := by
  subst ex2 ex1
  ring

/-- The mean square sideways displacement of one link, in units of a², is sin th · sin(ph − th). -/
theorem mean_square_sideways_displacement_one_link (th ph x1 x2 xs : ℝ) (hth : 0 < th) (hph : 0 < ph) (hne : sin ph ≠ 0) (hne1 : xs ≠ 0)
    (ex1 : x1 = sin (ph - th) / sin ph) (ex2 : x2 = sin th / sin ph) (exs : xs = x1 + x2) :
    (x1 * (sin th) ^ 2 + x2 * (sin (ph - th)) ^ 2) / xs = sin th * sin (ph - th) := by
  subst exs ex2 ex1
  grind

/-- For a chain of three independent links, the mean square of the total sideways displacement, in units of a², is 3 · sin th · sin(ph − th). -/
theorem mean_square_sideways_displacement_three_links (th ph m1 m2 x1 x2 xs w1 w2 : ℝ) (hth : 0 < th) (hph : 0 < ph) (hne : sin ph ≠ 0)
    (hne1 : xs ≠ 0) (em1 : m1 = -sin th) (em2 : m2 = sin (ph - th))
    (ex1 : x1 = sin (ph - th) / sin ph) (ex2 : x2 = sin th / sin ph) (exs : xs = x1 + x2)
    (ew1 : w1 = x1 / xs) (ew2 : w2 = x2 / xs) :
    w1 ^ 3 * (3 * m1) ^ 2 + 3 * w1 ^ 2 * w2 * (2 * m1 + m2) ^ 2 + 3 * w1 * w2 ^ 2 * (m1 + 2 * m2) ^ 2 + w2 ^ 3 * (3 * m2) ^ 2 = 3 * sin th * sin (ph - th) := by
  subst ew2 ew1 exs ex2 ex1 em2 em1
  grind

end SidewaysFluctuationsOfACrystalSurface
